import Mathlib

/-!
# Constraint and loop counts in organosilicate networks

A connected organosilicate backbone has N silicon nodes joined by bridges, such as Si–O–Si and Si–CH₂–CH₂–Si. Bond lengths and angles are fixed, and rotation about bonds is free. Every silicon has at least two bridges, and the bonds at an atom are not all on one line or, if three or more, not all in one plane.

The mean number of bridges per silicon is m, and b is the mean number of backbone atoms inside a bridge, silicon excluded. Per silicon, dof counts the Cartesian coordinates of the backbone atoms, stretch the fixed bond lengths, and bend the independent angle constraints with all angles intact. For the whole network, twists counts the rotations about bonds, one per bond, and nloops the bonds left outside a spanning tree, each closing one loop. Where some bridge-atom angles are freed, g is their mean number per bridge.
-/

open Real

namespace ConstraintAndLoopCountsInOrganosilicate

/-- The fixed lengths and angles per silicon exceed the Cartesian coordinates per silicon by m(5 − b)/2 − 6. -/
theorem constraint_surplus_per_silicon (m b bend dof stretch : ℝ) (hm : 0 < m) (hb : 0 < b)
    (ebend : bend = 2 * m - 3 + b * m / 2) (edof : dof = 3 + 3 * b * m / 2)
    (estretch : stretch = (b + 1) * m / 2) :
    stretch + bend - dof = m * (5 - b) / 2 - 6 := by
  subst estretch edof ebend
  ring

/-- The number of bonds, minus the number of backbone atoms, plus one equals the loop count mN/2 − N + 1, which does not contain the bridge length b. -/
theorem loops_eq_bonds_sub_atoms_add_one (m b N nloops twists : ℝ) (hm : 0 < m) (hb : 0 < b) (hN : 0 < N)
    (enloops : nloops = m * N / 2 - N + 1) (etwists : twists = (b + 1) * m * N / 2) :
    twists - (N + b * m * N / 2) + 1 = nloops := by
  subst etwists enloops
  ring

/-- The number of bond twists minus six closure equations per loop equals −N times the surplus of constraints over coordinates per silicon, minus six. -/
theorem twists_sub_loop_closures_eq_neg_surplus_sub_six (m b N bend dof nloops stretch twists : ℝ) (hm : 0 < m) (hb : 0 < b) (hN : 0 < N)
    (ebend : bend = 2 * m - 3 + b * m / 2) (edof : dof = 3 + 3 * b * m / 2)
    (enloops : nloops = m * N / 2 - N + 1) (estretch : stretch = (b + 1) * m / 2)
    (etwists : twists = (b + 1) * m * N / 2) :
    twists - 6 * nloops = (-N) * (stretch + bend - dof) - 6 := by
  subst etwists estretch enloops edof ebend
  ring

/-- With g angles freed per bridge, the surplus of constraints over coordinates per silicon is 6(m/2 − 1) − (b + 1 + g)m/2. Here g adds to the number of bonds per bridge, b + 1. -/
theorem constraint_surplus_with_freed_angles (m b g bend dof stretch : ℝ) (hm : 0 < m) (hb : 0 < b) (hg : 0 < g)
    (ebend : bend = 2 * m - 3 + b * m / 2) (edof : dof = 3 + 3 * b * m / 2)
    (estretch : stretch = (b + 1) * m / 2) :
    stretch + bend - g * m / 2 - dof = 6 * (m / 2 - 1) - (b + 1 + g) * m / 2 := by
  subst estretch edof ebend
  ring

end ConstraintAndLoopCountsInOrganosilicate
